import Mathlib

/-!
# Filling a hole trap with light: occupancy, capacitance signal and emission rates

Traps of density Nt in an n-type semiconductor each hold an electron or a hole. Their hole occupancy, initially hi, is hs at time t. Rate constant a (hole capture plus electron emission) raises it; b (electron capture plus hole emission) lowers it. kp and kn are the hole and electron capture coefficients, Nd the net positive fixed charge density. Light maintains hole density pp and, by neutrality with Nt ≪ Nd, electron density Nd + pp. A long pulse with negligible emission leaves occupancy hq and, to first order, initial relative capacitance signal Nt/(2·Nd)·hq. ph is the half-saturation hole density.

The equilibrium occupancy is heq. uF, uT and uG are the Fermi level, trap level and conduction band edge, measured from the valence band edge in units of kT. dv and dc are the effective valence and conduction band densities of states. Carriers are non-degenerate.
-/

open Real

namespace FillingAHoleTrapWithLight

/-- The occupancy hs = a/(a + b) + (hi − a/(a + b))·exp(−(a + b)·t) satisfies the balance of holes on the trap: its time derivative equals a·(1 − hs) − b·hs. -/
theorem exponential_relaxation_solves_occupancy_balance (a b hi t hs : ℝ) (ha : 0 < a) (hb : 0 < b) (hhi : 0 < hi) (ht : 0 < t)
    (ehs : hs = a / (a + b) + (hi - a / (a + b)) * exp ((-(a + b)) * t)) :
    deriv (fun t ↦ a / (a + b) + (hi - a / (a + b)) * exp ((-(a + b)) * t)) t = a * (1 - hs) - b * hs := by
  subst ehs
  have hder : HasDerivAt (fun t ↦ a / (a + b) + (hi - a / (a + b)) * exp ((-(a + b)) * t)) _ t :=
    (((hasDerivAt_id' _).const_mul (-(a + b))).exp.const_mul (hi - a / (a + b))).const_add (a / (a + b))
  rw [hder.deriv]
  field_simp
  ring

/-- At t = 0 the exponentially relaxing occupancy equals hi. -/
theorem exponential_relaxation_starts_at_initial_occupancy (a b hi : ℝ) (ha : 0 < a) (hb : 0 < b) (hhi : 0 < hi) :
    a / (a + b) + (hi - a / (a + b)) * exp ((-(a + b)) * 0) = hi := by
  norm_num

/-- The occupancy set by competing hole and electron capture, hq = kp·pp/(kp·pp + kn·(Nd + pp)), equals kp/(kp + kn) times the saturation factor pp/(pp + kn·Nd/(kp + kn)). -/
theorem pulse_occupancy_in_saturation_form (kp kn pp Nd hq : ℝ) (hkp : 0 < kp) (hkn : 0 < kn) (hpp : 0 < pp) (hNd : 0 < Nd)
    (ehq : hq = kp * pp / (kp * pp + kn * (Nd + pp))) :
    hq = kp / (kp + kn) * pp / (pp + kn * Nd / (kp + kn)) := by
  subst ehq
  field_simp
  ring

/-- The reciprocal of the initial capacitance signal Nt/(2·Nd)·hq is a linear function of 1/pp, with intercept (2·Nd/Nt)·(1 + kn/kp) and slope (2·Nd/Nt)·(kn·Nd/kp). -/
theorem reciprocal_signal_linear_in_reciprocal_hole_density (kp kn pp Nd Nt hq : ℝ) (hkp : 0 < kp) (hkn : 0 < kn) (hpp : 0 < pp) (hNd : 0 < Nd)
    (hNt : 0 < Nt) (ehq : hq = kp * pp / (kp * pp + kn * (Nd + pp))) :
    1 / (Nt / (2 * Nd) * hq) = 2 * Nd / Nt * (1 + kn / kp + kn * Nd / kp / pp) := by
  subst ehq
  field_simp
  ring

/-- With the half-saturation hole density ph = kn·Nd/(kp + kn), the ratio kn/kp of electron to hole capture coefficient equals ph/(Nd − ph). -/
theorem capture_ratio_from_half_saturation_density (kp kn Nd ph : ℝ) (hkp : 0 < kp) (hkn : 0 < kn) (hNd : 0 < Nd) (hne : Nd - ph ≠ 0)
    (eph : ph = kn * Nd / (kp + kn)) :
    ph / (Nd - ph) = kn / kp := by
  subst eph
  grind

/-- For the equilibrium occupancy heq = 1/(1 + exp(uF − uT)), the hole emission rate that balances hole capture, kp·dv·exp(−uF)·(1 − heq)/heq, equals kp·dv·exp(−uT). The Fermi level cancels. -/
theorem hole_emission_rate_from_detailed_balance (kp uF uT dv heq : ℝ) (hkp : 0 < kp) (huF : 0 < uF) (huT : 0 < uT) (hdv : 0 < dv)
    (eheq : heq = 1 / (1 + exp (uF - uT))) :
    kp * dv * exp (-uF) * (1 - heq) / heq = kp * dv * exp (-uT) := by
  subst eheq
  simp only [Real.exp_add, Real.exp_sub, Real.exp_neg]
  field_simp
  ring

/-- For the same equilibrium occupancy, the electron emission rate that balances electron capture, kn·dc·exp(−(uG − uF))·heq/(1 − heq), equals kn·dc·exp(−(uG − uT)). The Fermi level cancels. -/
theorem electron_emission_rate_from_detailed_balance (kn uF uT uG dc heq : ℝ) (hkn : 0 < kn) (huF : 0 < uF) (huT : 0 < uT) (huG : 0 < uG)
    (hdc : 0 < dc) (hne : 1 - heq ≠ 0) (eheq : heq = 1 / (1 + exp (uF - uT))) :
    kn * dc * exp (-(uG - uF)) * heq / (1 - heq) = kn * dc * exp (-(uG - uT)) := by
  subst eheq
  simp only [Real.exp_add, Real.exp_sub, Real.exp_neg]
  field_simp
  ring

end FillingAHoleTrapWithLight
